import Mathlib

/-!
# Migration entropy and enthalpy from a softening shear modulus

An interstitial oxygen atom jumps between sites in a model silicon crystal at zero external pressure. Its migration free energy Gf, a Gibbs free energy difference between saddle and site, is the sum of a temperature-independent remainder and an elastic work proportional to the shear modulus μ. The modulus falls linearly with the temperature t: μ = μ₀(1 − bs·t/Ts), where Ts is the melting temperature, μ₀ is the value of the line extended to t = 0, and bs = −d(μ/μ₀)/d(t/Ts). Gs is the migration free energy extrapolated along this line to t = 0, and ls is the fraction of Gs that is elastic work. The migration entropy is −dGf/dt at constant pressure, and the migration enthalpy is Gf − t·dGf/dt.
-/

open Real

namespace MigrationEntropyAndEnthalpyFromA

/-- The migration entropy, the negative temperature derivative of the migration free energy, equals ls·bs·Gs/Ts. -/
theorem migration_entropy_of_linear_modulus (t ls bs Gs Ts : ℝ) (ht : 0 < t) (hls : 0 < ls) (hbs : 0 < bs) (hGs : 0 < Gs)
    (hTs : 0 < Ts) :
    -deriv (fun t ↦ (1 - ls) * Gs + ls * Gs * (1 - bs * t / Ts)) t = ls * bs * Gs / Ts := by
  have hder : HasDerivAt (fun t ↦ (1 - ls) * Gs + ls * Gs * (1 - bs * t / Ts)) _ t :=
    (((((hasDerivAt_id' _).const_mul bs).div_const Ts).const_sub 1).const_mul (ls * Gs)).const_add ((1 - ls) * Gs)
  rw [hder.deriv]
  ring

/-- The migration enthalpy at temperature t equals Gs, the migration free energy extrapolated to zero temperature. -/
theorem migration_enthalpy_eq_free_energy_intercept (t ls bs Gs Ts Gf : ℝ) (ht : 0 < t) (hls : 0 < ls) (hbs : 0 < bs) (hGs : 0 < Gs)
    (hTs : 0 < Ts) (eGf : Gf = (1 - ls) * Gs + ls * Gs * (1 - bs * t / Ts)) :
    Gf - t * deriv (fun t ↦ (1 - ls) * Gs + ls * Gs * (1 - bs * t / Ts)) t = Gs := by
  subst eGf
  have hder : HasDerivAt (fun t ↦ (1 - ls) * Gs + ls * Gs * (1 - bs * t / Ts)) _ t :=
    (((((hasDerivAt_id' _).const_mul bs).div_const Ts).const_sub 1).const_mul (ls * Gs)).const_add ((1 - ls) * Gs)
  rw [hder.deriv]
  ring

end MigrationEntropyAndEnthalpyFromA
